import Mathlib

/-!
# H₂⁺ with a cusp-fixed exponent: derivatives of the exchange integral and the cusp condition

One electron moves between two clamped nuclei A and B, each of charge Q, a distance x apart (atomic units; Q = 1 is H₂⁺). The trial function is χ_A + χ_B, a sum of normalised 1s orbitals proportional to exp(−k·r_A) and exp(−k·r_B), with exponent k and electron–nucleus distances r_A, r_B. With w = k·x, the exchange integral divided by the exponent is K = ⟨χ_A|1/r_A|χ_B⟩/k = (1 + w)·exp(−w), and Kp denotes dK/dw.

The exponent is fixed by the cusp condition, which keeps the local energy bounded at the nuclei: g = 0, where g(k, x, Q) = k − Q·(1 + exp(−k·x)). The symbols Mg, gR and gQ denote ∂g/∂k, ∂g/∂x and ∂g/∂Q, each with the other two variables fixed. The expressions for K and g are taken as given, and w, k, x and Q are positive.
-/

open Real

namespace HWithACuspFixedExponent

/-- The scaled exchange integral K = (1 + w)·exp(−w) has derivative Kp = −w·exp(−w) with respect to w. -/
theorem scaled_exchange_integral_deriv (w Kp : ℝ) (hw : 0 < w) (eKp : Kp = (-w) * exp (-w)) :
    deriv (fun w ↦ (1 + w) * exp (-w)) w = Kp := by
  subst eKp
  have hder : HasDerivAt (fun w ↦ (1 + w) * exp (-w)) _ w :=
    ((hasDerivAt_id' _).const_add 1).fun_mul (hasDerivAt_id' _).fun_neg.exp
  rw [hder.deriv]
  ring

/-- At fixed internuclear distance x and nuclear charge Q, the derivative of the cusp function g with respect to the orbital exponent k is Mg = 1 + Q·x·exp(−k·x). -/
theorem cusp_function_deriv_exponent (k x Q Mg : ℝ) (hk : 0 < k) (hx : 0 < x) (hQ : 0 < Q)
    (eMg : Mg = 1 + Q * x * exp ((-k) * x)) :
    deriv (fun k ↦ k - Q * (1 + exp ((-k) * x))) k = Mg := by
  subst eMg
  have hder : HasDerivAt (fun k ↦ k - Q * (1 + exp ((-k) * x))) _ k :=
    (hasDerivAt_id' _).fun_sub ((((hasDerivAt_id' _).fun_neg.mul_const x).exp.const_add 1).const_mul Q)
  rw [hder.deriv]
  ring

/-- At fixed orbital exponent k and nuclear charge Q, the derivative of the cusp function g with respect to the internuclear distance x is gR = Q·k·exp(−k·x). -/
theorem cusp_function_deriv_distance (k x Q gR : ℝ) (hk : 0 < k) (hx : 0 < x) (hQ : 0 < Q) (egR : gR = Q * k * exp ((-k) * x)) :
    deriv (fun x ↦ k - Q * (1 + exp ((-k) * x))) x = gR := by
  subst egR
  have hder : HasDerivAt (fun x ↦ k - Q * (1 + exp ((-k) * x))) _ x :=
    ((((hasDerivAt_id' _).const_mul (-k)).exp.const_add 1).const_mul Q).const_sub k
  rw [hder.deriv]
  ring

/-- At fixed orbital exponent k and internuclear distance x, the derivative of the cusp function g with respect to the nuclear charge Q is gQ = −(1 + exp(−k·x)). -/
theorem cusp_function_deriv_charge (k x Q gQ : ℝ) (hk : 0 < k) (hx : 0 < x) (hQ : 0 < Q) (egQ : gQ = -(1 + exp ((-k) * x))) :
    deriv (fun Q ↦ k - Q * (1 + exp ((-k) * x))) Q = gQ := by
  subst egQ
  have hder : HasDerivAt (fun Q ↦ k - Q * (1 + exp ((-k) * x))) _ Q :=
    ((hasDerivAt_id' _).mul_const (1 + exp ((-k) * x))).const_sub k
  rw [hder.deriv]
  ring

end HWithACuspFixedExponent
